import Mathlib

/-!
# Rabi frequency and level shifts of the magnetically induced ¹S₀–³P₀ transition in Be-like ions

A Be-like ion with a spinless nucleus is modelled by the M = 0 states of 2s² ¹S₀, 2s2p ³P₀ and 2s2p ³P₁. A static magnetic field mixes ³P₁ into ³P₀, letting light polarised along it drive ¹S₀–³P₀.

All frequencies are angular. Dd is the ³P₁–³P₀ interval Δ. Ob is Ω_B, the magnetic ³P₀–³P₁ matrix element divided by ħ. Ol is Ω_L = dE₀/ħ, with d the ¹S₀–³P₁ dipole element's magnitude and E₀ the light's field amplitude. The couplings, detuning and ³P₁ decay rate are much smaller than Δ, itself much smaller than the transition frequency.

Taken as given are the Rabi frequency Ol·Ob/Dd, the quadratic Zeeman shift −Ob²/Dd and the light shift Ol²/(4·Dd). The factor rr, here positive, multiplies this light shift when further levels are assumed to add a shift proportional to intensity, leaving the Rabi frequency and Zeeman shift unchanged.
-/

open Real

namespace RabiFrequencyAndLevelShiftsOf

/-- The square of the Rabi frequency Ω_LΩ_B/Δ equals four times the product of the magnitude Ω_B²/Δ of the quadratic Zeeman shift and the light shift Ω_L²/(4Δ). -/
theorem rabi_sq_eq_four_mul_abs_zeeman_shift_mul_light_shift (Ob Ol Dd : ℝ) (hOb : 0 < Ob) (hOl : 0 < Ol) (hDd : 0 < Dd) :
    (Ol * Ob / Dd) ^ 2 = 4 * (Ob ^ 2 / Dd) * (Ol ^ 2 / (4 * Dd)) := by
  ring

/-- If the total light shift is rr·Ω_L²/(4Δ) with rr > 0, the squared Rabi frequency equals 4/rr times the product of the magnitude of the quadratic Zeeman shift and the total light shift. -/
theorem rabi_sq_eq_shift_product_with_rescaled_light_shift (Ob Ol Dd rr : ℝ) (hOb : 0 < Ob) (hOl : 0 < Ol) (hDd : 0 < Dd) (hrr : 0 < rr) :
    (Ol * Ob / Dd) ^ 2 = 4 / rr * (Ob ^ 2 / Dd) * (rr * Ol ^ 2 / (4 * Dd)) := by
  field_simp

end RabiFrequencyAndLevelShiftsOf
